import Mathlib

/-!
# Source function of a trapped spectral line in a plasma cylinder

Two-level ions with steady, uniform populations radiate in a plasma cylinder, with complete redistribution, no continuum and no incoming radiation. The line source function S obeys S = (1 − ε)J + εB, where B is the Planck function and J = (1 − P)S is the mean intensity.

In the theorems, pe is the mean escape probability P. The symbol et is η = (C/A)(1 − exp(−hν/(k_B T_e))), with A the spontaneous emission rate, ν the line frequency, T_e the temperature of the Maxwellian electrons and C the collisional de-excitation rate, proportional to electron density. The symbol ep is the destruction probability ε = η/(1 + η), so η = ε/(1 − ε). The symbol kk is a factor k multiplying the electron density, and hence η, at fixed P and B. The ratio S/B is written f.
-/

open Real

namespace SourceFunctionOfATrappedSpectral

/-- For positive ε and P and a nonzero denominator, f = ε/(ε + (1 − ε)P) satisfies (1 − ε)(1 − P)f + ε = f, the equation for the source function divided by B. -/
theorem source_function_solves_balance_equation (ep pe : ℝ) (hep : 0 < ep) (hpe : 0 < pe) (hne : ep + (1 - ep) * pe ≠ 0) :
    (1 - ep) * (1 - pe) * ep / (ep + (1 - ep) * pe) + ep = ep / (ep + (1 - ep) * pe) := by
  field_simp
  ring

/-- With η = ε/(1 − ε), the share of collisions in the combined loss, η/(η + P), equals ε/(ε + (1 − ε)P), the expression for S/B. Here ε and P are positive and the denominators are nonzero. -/
theorem collision_share_eq_source_to_planck_ratio (ep pe : ℝ) (hep : 0 < ep) (hpe : 0 < pe) (hne : ep / (1 - ep) + pe ≠ 0)
    (hne1 : 1 - ep ≠ 0) (hne2 : ep + (1 - ep) * pe ≠ 0) :
    ep / (1 - ep) / (ep / (1 - ep) + pe) = ep / (ep + (1 - ep) * pe) := by
  field_simp

/-- For positive k, η and P, replacing η by kη at fixed P multiplies f = η/(η + P) by k/(1 + (k − 1)f), where f is the value before the change and the denominator is nonzero. -/
theorem source_function_ratio_under_electron_density_scaling (kk et pe : ℝ) (hkk : 0 < kk) (het : 0 < et) (hpe : 0 < pe)
    (hne : 1 + (kk - 1) * et / (et + pe) ≠ 0) :
    kk * et / (kk * et + pe) / (et / (et + pe)) = kk / (1 + (kk - 1) * et / (et + pe)) := by
  grind

end SourceFunctionOfATrappedSpectral
